import Mathlib

/-!
# Hubbard lattice with a one-site reference system: self-energy, grand potential and spectral weight

A Hubbard lattice at zero temperature is approximated using the self-energy of one isolated, singly occupied site, whose level ε′ is the variational parameter. At each wave vector k, the lower lattice pole is assumed to lie below the chemical potential, the upper above.

Uq > 0 is the on-site repulsion, e1 the level ε′, m1 the chemical potential, and z a real frequency measured from m1. Gat is the site's Green function, Sat its self-energy, and aq = e1 − m1 + Uq/2 the pole of Sat. With band energy ε_k, w = ε_k − e1, Rq = √(w² + Uq²), and wm = aq + (w − Rq)/2 is the lower pole of the lattice Green function 1/(z + m1 − e1 − w − Sat).

In level_derivative_of_grand_potential_summand only, w is ε_k itself and x is the level ε′.
-/

open Real

namespace HubbardLatticeWithAOneSite

/-- Let the site's Green function Gat have poles of weight 1/2 at e1 − m1 and e1 − m1 + Uq. For z > 0 away from these poles and from aq, the Dyson expression z + m1 − e1 − 1/Gat equals Sat = Uq/2 + Uq²/(4(z − aq)). -/
theorem self_energy_of_singly_occupied_site (z Uq e1 m1 Gat aq Sat : ℝ) (hz : 0 < z) (hUq : 0 < Uq) (hne : z - e1 + m1 ≠ 0)
    (hne1 : z - e1 + m1 - Uq ≠ 0) (hne2 : 4 * (z - aq) ≠ 0) (hne3 : Gat ≠ 0)
    (eGat : Gat = (1 / (z - e1 + m1) + 1 / (z - e1 + m1 - Uq)) / 2)
    (eaq : aq = e1 - m1 + Uq / 2) (eSat : Sat = Uq / 2 + Uq ^ 2 / (4 * (z - aq))) :
    z + m1 - e1 - 1 / Gat = Sat := by
  subst eSat eaq eGat
  grind

/-- At one wave vector, the site's grand potential e1 − m1, minus its lower pole e1 − m1 for both spins, plus the lower lattice pole wm for both spins, equals Uq − m1 + ε_k − Rq, where ε_k = w + e1. -/
theorem grand_potential_summand_at_one_wave_vector (Uq w e1 m1 Rq aq wm : ℝ) (hUq : 0 < Uq) (eRq : Rq = √(w ^ 2 + Uq ^ 2))
    (eaq : aq = e1 - m1 + Uq / 2) (ewm : wm = aq + (w - Rq) / 2) :
    e1 - m1 - 2 * (e1 - m1) + 2 * wm = Uq - m1 + (w + e1) - Rq := by
  subst ewm eaq eRq
  ring

/-- With w the band energy and x the reference level, the level-dependent term −√((w − x)² + Uq²) of the grand potential summand has the derivative (w − x)/√((w − x)² + Uq²) with respect to x. -/
theorem level_derivative_of_grand_potential_summand (Uq x w : ℝ) (hUq : 0 < Uq) (hne : √((w - x) ^ 2 + Uq ^ 2) ≠ 0) :
    deriv (fun x ↦ -√((w - x) ^ 2 + Uq ^ 2)) x = (w - x) / √((w - x) ^ 2 + Uq ^ 2) := by
  have hder : HasDerivAt (fun x ↦ -√((w - x) ^ 2 + Uq ^ 2)) _ x :=
    (((((hasDerivAt_id' _).const_sub w).fun_pow 2).add_const (Uq ^ 2)).sqrt (by positivity)).fun_neg
  rw [hder.deriv]
  ring

/-- The spectral weight per spin of the lower lattice pole, taken as the reciprocal of the z-derivative of the inverse lattice Green function at z = wm, equals (1 − w/Rq)/2, where w = ε_k − e1. The derivative is assumed nonzero, and wm distinct from aq. -/
theorem spectral_weight_of_lower_lattice_pole (Uq w e1 m1 Rq aq wm : ℝ) (hUq : 0 < Uq)
    (hne : deriv (fun z ↦ z + m1 - e1 - w - (Uq / 2 + Uq ^ 2 / (4 * (z - (e1 - m1 + Uq / 2))))) wm ≠ 0)
    (hne1 : 4 * (wm - (e1 - m1 + Uq / 2)) ≠ 0) (hne2 : Rq ≠ 0) (eRq : Rq = √(w ^ 2 + Uq ^ 2))
    (eaq : aq = e1 - m1 + Uq / 2) (ewm : wm = aq + (w - Rq) / 2) :
    1 / deriv (fun z ↦ z + m1 - e1 - w - (Uq / 2 + Uq ^ 2 / (4 * (z - (e1 - m1 + Uq / 2))))) wm = (1 - w / Rq) / 2 := by
  subst ewm eaq eRq
  have hder : HasDerivAt (fun z ↦ z + m1 - e1 - w - (Uq / 2 + Uq ^ 2 / (4 * (z - (e1 - m1 + Uq / 2))))) _ (e1 - m1 + Uq / 2 + (w - √(w ^ 2 + Uq ^ 2)) / 2) :=
    ((((hasDerivAt_id' _).add_const m1).sub_const e1).sub_const w).fun_sub (((hasDerivAt_const _ (Uq ^ 2)).fun_div (((hasDerivAt_id' _).sub_const (e1 - m1 + Uq / 2)).const_mul 4) (by positivity)).const_add (Uq / 2))
  rw [hder.deriv]
  grind

end HubbardLatticeWithAOneSite
